import Mathlib

/-!
# Calibration uncertainty floor from a shared model discrepancy

A simulator's parameter th is calibrated against n offset-subtracted readings ss·th + dl + noise, with known sensitivity ss > 0. The parameter (prior mean mu, variance p0), the discrepancy dl shared by all readings (mean zero, standard deviation ta) and each reading's noise (mean zero, standard deviation sg) are independent Gaussians. The mean reading is yb, vs = sg²/n is its noise variance, Vs = ta² + vs, and As = ss²·p0 is the simulator output's prior variance. J1 is −2 ln(posterior density of th) up to a constant, Ks the gain, Ps the posterior variance, and Pfs its floor as n → ∞. The count n is treated as a positive real. Three readings y1, y2, y3 have mean ym and summed squared deviations dd. In a finite-difference diffusion simulator, x is depth and hx the grid spacing.
-/

open Real

namespace CalibrationUncertaintyFloorFromAShared

/-- The sum J1 of the prior term (th − mu)²/p0 and the data term (yb − ss·th)²/Vs equals the squared distance of th from mu + Ks·(yb − ss·mu), divided by Ps, plus a term independent of th. Here Ks = ss·p0/(As + Vs) and Ps = 1/(1/p0 + ss²/Vs). -/
theorem posterior_exponent_completed_square (ss sg ta p0 n th mu yb As vs Vs J1 Ks Ps : ℝ) (hss : 0 < ss) (hsg : 0 < sg)
    (hta : 0 < ta) (hp0 : 0 < p0) (hn : 0 < n) (eAs : As = ss ^ 2 * p0)
    (evs : vs = sg ^ 2 / n) (eVs : Vs = ta ^ 2 + vs)
    (eJ1 : J1 = (th - mu) ^ 2 / p0 + (yb - ss * th) ^ 2 / Vs)
    (eKs : Ks = ss * p0 / (As + Vs)) (ePs : Ps = 1 / (1 / p0 + ss ^ 2 / Vs)) :
    J1 = (th - mu - Ks * (yb - ss * mu)) ^ 2 / Ps + (yb - ss * mu) ^ 2 / (As + Vs) := by
  subst ePs eKs eJ1 eVs evs eAs
  field_simp
  ring

/-- The posterior variance Ps exceeds the floor Pfs = 1/(1/p0 + ss²/ta²) by p0·As·sg²/[(As + ta²)·(n·(As + ta²) + sg²)]. -/
theorem posterior_variance_excess_over_floor (ss sg ta p0 n As Pfs vs Vs Ps : ℝ) (hss : 0 < ss) (hsg : 0 < sg) (hta : 0 < ta)
    (hp0 : 0 < p0) (hn : 0 < n) (eAs : As = ss ^ 2 * p0)
    (ePfs : Pfs = 1 / (1 / p0 + ss ^ 2 / ta ^ 2)) (evs : vs = sg ^ 2 / n)
    (eVs : Vs = ta ^ 2 + vs) (ePs : Ps = 1 / (1 / p0 + ss ^ 2 / Vs)) :
    Ps - Pfs = p0 * As * sg ^ 2 / ((As + ta ^ 2) * (n * (As + ta ^ 2) + sg ^ 2)) := by
  subst ePs eVs evs ePfs eAs
  field_simp
  ring

/-- The derivative of the posterior variance with respect to the number of readings n, taken as a real variable, is −p0·As·sg²/(n·(As + ta²) + sg²)². -/
theorem posterior_variance_derivative_in_number_of_readings (ss sg ta p0 n As : ℝ) (hss : 0 < ss) (hsg : 0 < sg) (hta : 0 < ta) (hp0 : 0 < p0)
    (hn : 0 < n) (eAs : As = ss ^ 2 * p0) :
    deriv (fun n ↦ 1 / (1 / p0 + ss ^ 2 / (ta ^ 2 + sg ^ 2 / n))) n = (-p0) * As * sg ^ 2 / (n * (As + ta ^ 2) + sg ^ 2) ^ 2 := by
  subst eAs
  have hder : HasDerivAt (fun n ↦ 1 / (1 / p0 + ss ^ 2 / (ta ^ 2 + sg ^ 2 / n))) _ n :=
    (hasDerivAt_const _ 1).fun_div (((hasDerivAt_const _ (ss ^ 2)).fun_div (((hasDerivAt_const _ (sg ^ 2)).fun_div (hasDerivAt_id' _) (by positivity)).const_add (ta ^ 2)) (by positivity)).const_add (1 / p0)) (by positivity)
  rw [hder.deriv]
  field_simp
  ring

/-- The relative excess Ps/Pfs − 1 of the posterior variance over its floor equals As·sg²/[ta²·(n·(As + ta²) + sg²)]. -/
theorem posterior_variance_relative_excess_over_floor (ss sg ta p0 n As Pfs vs Vs Ps : ℝ) (hss : 0 < ss) (hsg : 0 < sg) (hta : 0 < ta)
    (hp0 : 0 < p0) (hn : 0 < n) (eAs : As = ss ^ 2 * p0)
    (ePfs : Pfs = 1 / (1 / p0 + ss ^ 2 / ta ^ 2)) (evs : vs = sg ^ 2 / n)
    (eVs : Vs = ta ^ 2 + vs) (ePs : Ps = 1 / (1 / p0 + ss ^ 2 / Vs)) :
    Ps / Pfs - 1 = As * sg ^ 2 / (ta ^ 2 * (n * (As + ta ^ 2) + sg ^ 2)) := by
  subst ePs eVs evs ePfs eAs
  field_simp
  ring

/-- The effective number of discrepancy-free readings, sg²/Vs, equals n/(1 + n·ta²/sg²). -/
theorem effective_number_of_readings_formula (sg ta n vs Vs : ℝ) (hsg : 0 < sg) (hta : 0 < ta) (hn : 0 < n) (evs : vs = sg ^ 2 / n)
    (eVs : Vs = ta ^ 2 + vs) :
    sg ^ 2 / Vs = n / (1 + n * ta ^ 2 / sg ^ 2) := by
  subst eVs evs
  field_simp
  ring

/-- For three readings, the sum of squared residuals from ss·th + dl equals three times the squared residual of their mean ym, plus the sum dd of their squared deviations from that mean. -/
theorem three_squared_residuals_split_into_mean_and_scatter (ss th dl y1 y2 y3 ym dd : ℝ) (hss : 0 < ss) (eym : ym = (y1 + y2 + y3) / 3)
    (edd : dd = (y1 - ym) ^ 2 + (y2 - ym) ^ 2 + (y3 - ym) ^ 2) :
    (y1 - ss * th - dl) ^ 2 + (y2 - ss * th - dl) ^ 2 + (y3 - ss * th - dl) ^ 2 = 3 * (ym - ss * th - dl) ^ 2 + dd := by
  subst edd eym
  ring

/-- On a grid of spacing hx, the central second difference of the squared depth x² equals 2·hx² at every depth x. -/
theorem second_difference_of_squared_depth (hx x : ℝ) (hhx : 0 < hx) :
    (x + hx) ^ 2 - 2 * x ^ 2 + (x - hx) ^ 2 = 2 * hx ^ 2 := by
  ring

end CalibrationUncertaintyFloorFromAShared
